# The kinetic-energy difference 4P(V₂ − V₁) between coexisting phases under Coulomb scaling

## A check at the enthalpy crossing

Once an all-electron Hartree–Fock calculation has located the pressure at which two crystal phases have equal enthalpies, the difference of their kinetic energies can be compared with $4P(V_2-V_1)$. Besides the two kinetic energies, the comparison needs only the pressure and the two volumes, and a mismatch shows that at least one of the energies, volumes or pressures is not converged. It applies when the nuclei are clamped, the kinetic energy is non-relativistic, all forces are Coulomb forces, and the trial states can be stretched uniformly together with the crystal.

The physical question is how the energy is redistributed at a pressure-induced transition. At zero temperature two phases coexist when their enthalpies $H=E+PV$ agree, with energies and volumes taken for the same amount of matter. This fixes the jump in the total energy, $E_2-E_1=-P(V_2-V_1)$. How the jump divides into a kinetic and a potential part follows from the way each part responds to a change of length scale.

## Energies of a stretched state

Stretch all lengths in a state by a factor $\lambda$, those of the electrons and those of the nuclear framework alike. The kinetic energy contains two derivatives with respect to position and is multiplied by $\lambda^{-2}$. The Coulomb energy contains inverse distances and is multiplied by $\lambda^{-1}$. Starting from unit volume, $V=\lambda^3$, so a state $s$ with kinetic energy $t(s)$ and potential energy $u(s)$ at unit volume has

$$T=V^{-2/3}\,t(s),\qquad U=V^{-1/3}\,u(s)$$

at volume $V$. Each phase $i=1,2$ has its own set $S_i$ of states and its own functions $t_i$ and $u_i$. Its energy curve is the attained minimum

$$E_i(V)=\min_{s\in S_i}\left[V^{-2/3}t_i(s)+V^{-1/3}u_i(s)\right],\qquad V>0.$$

Let $s_i$ be a minimizer at the volume $V_i>0$, with kinetic energy $T_i$ and potential energy $U_i$ there, and let $E_i$ be differentiable at $V_i$ with slope $-P$. This slope condition is the usual definition of pressure at zero temperature. If

$$E_1(V_1)+PV_1=E_2(V_2)+PV_2,$$

then

$$T_2-T_1=4P(V_2-V_1).$$

## From the slope to the jump

Take one phase and drop its index. Follow the energy of its minimizer $s$ as that one state is stretched to other volumes $W$:

$$f(W)=W^{-2/3}t(s)+W^{-1/3}u(s).$$

Its slope at $V$ is

$$f'(V)=-\tfrac23V^{-5/3}t(s)-\tfrac13V^{-4/3}u(s)=-\frac{2T+U}{3V}.$$

The true minimizer may change with volume, but $E(W)\le f(W)$ for every $W>0$, because $f(W)$ is the energy of one of the competing states. At $W=V$ the two are equal. The difference $E-f$ therefore has a local maximum at $V$, where its derivative vanishes, and so $E'(V)=f'(V)$. With $E'(V)=-P$ this gives

$$3PV=2T+U.$$

This is the virial theorem in the form that holds for energy minimizers under pressure; time averages along a trajectory do not enter it. Since $E=T+U$, the right-hand side is $T+E$, so $E=3PV-T$ and

$$H=E+PV=4PV-T.$$

Equal enthalpies mean $4PV_1-T_1=4PV_2-T_2$, which is the stated jump. Read in the other direction, the same equation shows that the kinetic jump implies equal enthalpies.

The potential part is what remains of the total:

$$U_2-U_1=(E_2-E_1)-(T_2-T_1)=-5P(V_2-V_1).$$

For $P>0$ and $V_2<V_1$, the denser phase has the lower kinetic and the higher potential energy. Compressing a single fixed state with $t(s)>0$ does the opposite to the kinetic energy, which then rises as $V^{-2/3}$. The two phases differ in their states as well as in their volumes.

## Two phases coexisting at P = 1

In the following example each phase has states labelled by a real number $x$, and the minimum lies at $x=0$. The units are arbitrary but consistent.

| | Phase 1 | Phase 2 |
|---|---:|---:|
| $t(x)$ | $10+x^2$ | $152+x^2$ |
| $u(x)$ | $-17$ | $-104$ |
| $V$ | $1$ | $8$ |
| $T$ | $10$ | $38$ |
| $U$ | $-17$ | $-52$ |
| $E$ | $-7$ | $-14$ |
| $E+PV$ | $-6$ | $-6$ |

The kinetic energies differ by $28=4\cdot1\cdot7$ and the potential energies by $-35=-5\cdot1\cdot7$. Both virial relations hold as well: $2\cdot10-17=3$ and $2\cdot38-52=24$.

## Phases and equilibrium as Lean objects

The set of states of a phase is a type `S`, and `t` and `u` are arbitrary real functions on it. No sign is imposed on either. The expressions `kinetic t V s` and `potential u V s` are the scaled energies $T$ and $U$. The two phases have separate types `S₁` and `S₂`, so their states need not be of the same kind.

The proposition `IsEquilibrium t u E V P s` collects four conditions:

- `volume_pos` says that $V>0$.
- `ground` says that at every positive volume $W$ the number `E W` is the least element of the set of total energies. `IsLeast` includes attainment, so some state has exactly this energy.
- `minimizer` says that the particular state `s` attains the minimum at $V$.
- `pressure` says that `E` is differentiable at $V$ with derivative $-P$.

Equilibrium here means a minimum over states at fixed volume, together with a definite pressure. It does not require a positive compressibility, nor that the phase be stable against a third one. Differentiability is assumed: where two states of one phase cross in energy, the curve can have a kink and then has no single slope to call the pressure.

The theorem `kinetic_jump` takes an equilibrium for each phase, with the same `P` in both, and the equality of enthalpies `hH`. It concludes the formula for $T_2-T_1$. The pressure may be positive, zero or negative, and the volumes may coincide. Only `jumps_on_compression` adds the conditions $P>0$ and $V_2<V_1$.

The step from this model to a material is the identification of its energy curve with a minimum over uniformly scaled states. In the electronic-structure problem with clamped nuclei, the identification is justified for non-relativistic Coulomb systems treated exactly, or by Hartree–Fock in a complete basis. A fixed Gaussian basis breaks it, because a stretched orbital generally leaves the span of the basis, and a pseudopotential breaks it by bringing in a length of its own. In Kohn–Sham calculations the correlation energy does not scale as $V^{-1/3}$, so the non-interacting kinetic energy cannot in general be inserted for $T$.

## The complete Lean file

```lean
import Mathlib

open Filter Topology

namespace VirialTransition

noncomputable section

/-- Kinetic energy of the state `s` scaled uniformly to volume `V > 0`, where `t s` is its
kinetic energy at unit volume. -/
def kinetic {S : Type*} (t : S → ℝ) (V : ℝ) (s : S) : ℝ := V ^ (-2 / 3 : ℝ) * t s

/-- Coulomb potential energy of the state `s` scaled uniformly to volume `V > 0`, where `u s` is
its potential energy at unit volume. -/
def potential {S : Type*} (u : S → ℝ) (V : ℝ) (s : S) : ℝ := V ^ (-1 / 3 : ℝ) * u s

/-- A phase with energy curve `E` is in equilibrium at volume `V` and pressure `P` in the
state `s`: `E` is the attained minimum of the total energy at each positive volume, `s` is a
minimizer at `V > 0`, and `E` has slope `-P` there. -/
structure IsEquilibrium {S : Type*} (t u : S → ℝ) (E : ℝ → ℝ) (V P : ℝ) (s : S) : Prop where
  volume_pos : 0 < V
  ground : ∀ W : ℝ, 0 < W →
    IsLeast (Set.range fun r : S => kinetic t W r + potential u W r) (E W)
  minimizer : kinetic t V s + potential u V s = E V
  pressure : HasDerivAt E (-P) V

/-- When one fixed state is scaled uniformly, its total energy changes with volume at the rate
`-(2T + U) / (3V)`, for `V > 0`. -/
theorem hasDerivAt_scaled_energy {S : Type*} (t u : S → ℝ) (s : S) {V : ℝ} (hV : 0 < V) :
    HasDerivAt (fun W => kinetic t W s + potential u W s)
      (-(2 * kinetic t V s + potential u V s) / (3 * V)) V := by
  unfold kinetic potential
  have h1 := (Real.hasDerivAt_rpow_const (p := (-2 / 3 : ℝ)) (Or.inl hV.ne')).mul_const (t s)
  have h2 := (Real.hasDerivAt_rpow_const (p := (-1 / 3 : ℝ)) (Or.inl hV.ne')).mul_const (u s)
  refine (h1.fun_add h2).congr_deriv ?_
  rw [Real.rpow_sub_one hV.ne', Real.rpow_sub_one hV.ne']
  ring

/-- Virial theorem under pressure: in an equilibrium state, `3PV = 2T + U`. -/
theorem virial {S : Type*} {t u : S → ℝ} {E : ℝ → ℝ} {V P : ℝ} {s : S}
    (h : IsEquilibrium t u E V P s) :
    3 * P * V = 2 * kinetic t V s + potential u V s := by
  have hV := h.volume_pos
  -- The minimum curve lies below the energy of the scaled minimizer and touches it at `V`.
  have hev : ∀ᶠ W in 𝓝 V, E W - (kinetic t W s + potential u W s)
      ≤ E V - (kinetic t V s + potential u V s) := by
    filter_upwards [lt_mem_nhds hV] with W hW
    have h1 : E W ≤ kinetic t W s + potential u W s := (h.ground W hW).2 ⟨s, rfl⟩
    have h2 := h.minimizer
    linarith
  have hmax : IsLocalMax (fun W => E W - (kinetic t W s + potential u W s)) V := hev
  -- Hence the two curves have the same slope at `V`.
  have h0 := hmax.hasDerivAt_eq_zero
    (h.pressure.fun_sub (hasDerivAt_scaled_energy t u s hV))
  have hP : P = (2 * kinetic t V s + potential u V s) / (3 * V) := by
    linear_combination -h0
  rw [eq_div_iff (by positivity)] at hP
  linarith

/-- The enthalpy of a phase in equilibrium is `E + PV = 4PV - T`. -/
theorem enthalpy_eq {S : Type*} {t u : S → ℝ} {E : ℝ → ℝ} {V P : ℝ} {s : S}
    (h : IsEquilibrium t u E V P s) :
    E V + P * V = 4 * P * V - kinetic t V s := by
  have h1 := virial h
  have h2 := h.minimizer
  linarith

section TwoPhases

variable {S₁ S₂ : Type*} {t₁ u₁ : S₁ → ℝ} {t₂ u₂ : S₂ → ℝ} {E₁ E₂ : ℝ → ℝ}
  {V₁ V₂ P : ℝ} {s₁ : S₁} {s₂ : S₂}

/-- If two phases are in equilibrium at the same pressure and have equal enthalpies, their
kinetic energies differ by `T₂ - T₁ = 4P(V₂ - V₁)`. -/
theorem kinetic_jump (h₁ : IsEquilibrium t₁ u₁ E₁ V₁ P s₁)
    (h₂ : IsEquilibrium t₂ u₂ E₂ V₂ P s₂) (hH : E₁ V₁ + P * V₁ = E₂ V₂ + P * V₂) :
    kinetic t₂ V₂ s₂ - kinetic t₁ V₁ s₁ = 4 * P * (V₂ - V₁) := by
  have e₁ := enthalpy_eq h₁
  have e₂ := enthalpy_eq h₂
  linarith

/-- Conversely, if two phases in equilibrium at the same pressure have kinetic energies that
differ by `4P(V₂ - V₁)`, their enthalpies are equal. -/
theorem enthalpy_eq_of_kinetic_jump (h₁ : IsEquilibrium t₁ u₁ E₁ V₁ P s₁)
    (h₂ : IsEquilibrium t₂ u₂ E₂ V₂ P s₂)
    (hT : kinetic t₂ V₂ s₂ - kinetic t₁ V₁ s₁ = 4 * P * (V₂ - V₁)) :
    E₁ V₁ + P * V₁ = E₂ V₂ + P * V₂ := by
  have e₁ := enthalpy_eq h₁
  have e₂ := enthalpy_eq h₂
  linarith

/-- If two phases are in equilibrium at the same pressure and have equal enthalpies, their
potential energies differ by `U₂ - U₁ = -5P(V₂ - V₁)`. -/
theorem potential_jump (h₁ : IsEquilibrium t₁ u₁ E₁ V₁ P s₁)
    (h₂ : IsEquilibrium t₂ u₂ E₂ V₂ P s₂) (hH : E₁ V₁ + P * V₁ = E₂ V₂ + P * V₂) :
    potential u₂ V₂ s₂ - potential u₁ V₁ s₁ = -5 * P * (V₂ - V₁) := by
  have hT := kinetic_jump h₁ h₂ hH
  have m₁ := h₁.minimizer
  have m₂ := h₂.minimizer
  linarith

/-- If two phases are in equilibrium at the same positive pressure with equal enthalpies, the
phase of smaller volume has the lower kinetic and the higher potential energy. -/
theorem jumps_on_compression (h₁ : IsEquilibrium t₁ u₁ E₁ V₁ P s₁)
    (h₂ : IsEquilibrium t₂ u₂ E₂ V₂ P s₂) (hH : E₁ V₁ + P * V₁ = E₂ V₂ + P * V₂)
    (hP : 0 < P) (hV : V₂ < V₁) :
    kinetic t₂ V₂ s₂ < kinetic t₁ V₁ s₁ ∧ potential u₁ V₁ s₁ < potential u₂ V₂ s₂ := by
  have hT := kinetic_jump h₁ h₂ hH
  have hU := potential_jump h₁ h₂ hH
  have hPV : 0 < P * (V₁ - V₂) := mul_pos hP (sub_pos.mpr hV)
  constructor <;> nlinarith

end TwoPhases

/-- Model energy curve `a V^(-2/3) + b V^(-1/3)`, for `V > 0`. -/
def modelEnergy (a b V : ℝ) : ℝ := V ^ (-2 / 3 : ℝ) * a + V ^ (-1 / 3 : ℝ) * b

/-- The phase with states `x : ℝ`, `t x = a + x²` and `u x = b` is in equilibrium at `x = 0`,
at any volume `V > 0` and pressure `P` with `3PV = 2a V^(-2/3) + b V^(-1/3)`. -/
theorem model_equilibrium (a b : ℝ) {V P : ℝ} (hV : 0 < V)
    (hP : 3 * P * V = 2 * (V ^ (-2 / 3 : ℝ) * a) + V ^ (-1 / 3 : ℝ) * b) :
    IsEquilibrium (fun x : ℝ => a + x ^ 2) (fun _ => b) (modelEnergy a b) V P 0 := by
  refine ⟨hV, fun W hW => ⟨⟨0, ?_⟩, ?_⟩, ?_, ?_⟩
  · simp [kinetic, potential, modelEnergy]
  · rintro _ ⟨x, rfl⟩
    have hx : 0 ≤ W ^ (-2 / 3 : ℝ) * x ^ 2 := by positivity
    simp only [kinetic, potential, modelEnergy]
    nlinarith [hx]
  · simp [kinetic, potential, modelEnergy]
  · have h := hasDerivAt_scaled_energy (fun _ : Unit => a) (fun _ => b) () hV
    refine HasDerivAt.congr_deriv (f := modelEnergy a b) h ?_
    simp only [kinetic, potential]
    rw [div_eq_iff (by positivity)]
    linarith

/-- Two model phases, with `t = 10 + x²`, `u = -17` and `t = 152 + x²`, `u = -104`, are in
equilibrium at pressure 1 with volumes 1 and 8 and have equal enthalpies. -/
theorem coexistence_witness :
    IsEquilibrium (fun x : ℝ => 10 + x ^ 2) (fun _ => -17) (modelEnergy 10 (-17)) 1 1 0 ∧
    IsEquilibrium (fun x : ℝ => 152 + x ^ 2) (fun _ => -104) (modelEnergy 152 (-104)) 8 1 0 ∧
    modelEnergy 10 (-17) 1 + 1 * 1 = modelEnergy 152 (-104) 8 + 1 * 8 := by
  have h1 : (8 : ℝ) ^ (-1 / 3 : ℝ) = 1 / 2 := by
    rw [show (8 : ℝ) = 2 ^ (3 : ℝ) by norm_num, ← Real.rpow_mul (by norm_num),
      show (3 : ℝ) * (-1 / 3) = -1 by norm_num, Real.rpow_neg_one]
    norm_num
  have h2 : (8 : ℝ) ^ (-2 / 3 : ℝ) = 1 / 4 := by
    rw [show (-2 / 3 : ℝ) = -1 / 3 + -1 / 3 by norm_num, Real.rpow_add (by norm_num), h1]
    norm_num
  refine ⟨model_equilibrium _ _ (by norm_num) ?_, model_equilibrium _ _ (by norm_num) ?_, ?_⟩
  · rw [Real.one_rpow, Real.one_rpow]
    norm_num
  · rw [h1, h2]
    norm_num
  · unfold modelEnergy
    rw [h1, h2, Real.one_rpow, Real.one_rpow]
    norm_num

end

end VirialTransition
```

```lean
#print axioms VirialTransition.enthalpy_eq_of_kinetic_jump
-- 'VirialTransition.enthalpy_eq_of_kinetic_jump' depends on axioms: [propext, Classical.choice, Quot.sound]
#print axioms VirialTransition.jumps_on_compression
-- 'VirialTransition.jumps_on_compression' depends on axioms: [propext, Classical.choice, Quot.sound]
```

## Touching curves and linear arithmetic

The calculus is contained in two lemmas. `hasDerivAt_scaled_energy` differentiates the energy of one fixed state. It applies the power rule to each of the two terms, which is allowed because $V\neq0$, and then rewrites $V^{p-1}$ as $V^p/V$. This brings the derivative into the form $-(2T+U)/(3V)$.

The lemma `virial` contains the comparison of the two curves. All volumes close enough to $V$ are positive, and for these the lower-bound half of `ground` gives $E(W)\le f(W)$. Together with equality at $V$ this yields `hmax`, the local maximum of $E-f$. The step `hmax.hasDerivAt_eq_zero` then sets the derivative of the difference to zero, where the derivative of `E` comes from the field `pressure` and that of $f$ from the previous lemma. Solving for $P$ and multiplying by the positive number $3V$ gives $3PV=2T+U$. At no point is the minimizer followed as a function of volume, so it need not vary smoothly or be unique.

The results on two phases need no further calculus. `enthalpy_eq` combines the virial relation with $E=T+U$ to get $E+PV=4PV-T$. Both `kinetic_jump` and its converse `enthalpy_eq_of_kinetic_jump` write this identity for each phase and leave the rest to `linarith`, which does the subtraction made above. `potential_jump` adds the two equations $E_i=T_i+U_i$ to the kinetic result. For the signs on compression, `jumps_on_compression` supplies the inequality $P(V_1-V_2)>0$, from which both strict inequalities follow.

The example is built from `modelEnergy a b`, the curve $aV^{-2/3}+bV^{-1/3}$. In `model_equilibrium` the state $x=0$ attains this energy, and any other $x$ adds the non-negative term $W^{-2/3}x^2$, so the curve is the minimum at every positive volume. Its slope comes from `hasDerivAt_scaled_energy` applied to a phase with a single state. The hypothesis `hP` is the virial relation for the chosen numbers; here it serves to select the pressure that belongs to a given volume, and the slope condition is then proved from it. Finally, `coexistence_witness` evaluates $8^{-1/3}=1/2$ and $8^{-2/3}=1/4$ and confirms both equilibria and the equality of the enthalpies. The assumptions of `kinetic_jump` are thus satisfied by two phases with different volumes and a non-zero pressure.
